import Mathlib

/-!
# Two coupled bosonic modes between thermal baths: relaxation and the global current

Two bosonic modes of frequency ω, with hopping amplitude g, each couple to their own thermal bath. The Born–Markov approximation is used, with flat spectral densities and no frequency shifts; k1, k2 are the damping rates of the mode occupations.

For two solutions of the Born–Markov moment equations, u1, u2 are the differences in ⟨a₁†a₁⟩, ⟨a₂†a₂⟩, and zr, zi the real and imaginary parts of the difference in ⟨a₁†a₂⟩.

The global master equation adds the secular approximation (k1, k2 ≪ 2g). n1p, n2p are the Bose occupations of baths 1, 2 at the normal-mode frequency ω + g, and n1m, n2m those at ω − g; nb1, nb2 are each bath's averages over both frequencies. Nps, Nms are the stationary occupations of the normal modes at ω + g, ω − g. Jglob is the net number of quanta leaving bath 1 per unit time.
-/

open Real

namespace TwoCoupledBosonicModesBetweenThermal

/-- The expression for the time derivative of u1² + u2² + 2(zr² + zi²), with the rates of change from the Born–Markov moment equations inserted, equals −2·k1·u1² − 2·k2·u2² − 2(k1 + k2)(zr² + zi²). The terms in the hopping g cancel. -/
theorem hopping_cancels_in_decay_of_moment_differences (k1 k2 g u1 u2 zr zi : ℝ) (hk1 : 0 < k1) (hk2 : 0 < k2) (hg : 0 < g) :
    2 * u1 * ((-k1) * u1 + 2 * g * zi) + 2 * u2 * ((-k2) * u2 - 2 * g * zi) + 4 * zr * ((-(k1 + k2)) * zr / 2) + 4 * zi * ((-g) * (u1 - u2) - (k1 + k2) * zi / 2) = (-2) * k1 * u1 ^ 2 - 2 * k2 * u2 ^ 2 - 2 * (k1 + k2) * (zr ^ 2 + zi ^ 2) := by
  ring

/-- If the occupation Nps of the normal mode at ω + g is the average of n1p and n2p weighted by k1 and k2, then the net inflow from bath 1, (k1/2)(n1p − Nps), equals the net outflow to bath 2, (k2/2)(Nps − n2p). -/
theorem upper_normal_mode_inflow_equals_outflow (k1 k2 n1p n2p Nps : ℝ) (hk1 : 0 < k1) (hk2 : 0 < k2) (hn1p : 0 < n1p) (hn2p : 0 < n2p)
    (eNps : Nps = (k1 * n1p + k2 * n2p) / (k1 + k2)) :
    k1 / 2 * (n1p - Nps) = k2 / 2 * (Nps - n2p) := by
  subst eNps
  field_simp
  ring

/-- With both normal modes at their stationary occupations, the sum Jglob of the net flows from bath 1 into them equals k1·k2/(2(k1 + k2)) times the sum of the differences in bath occupation at ω + g and ω − g. -/
theorem global_current_as_sum_over_normal_modes (k1 k2 n1p n1m n2p n2m Nms Nps Jglob : ℝ) (hk1 : 0 < k1) (hk2 : 0 < k2) (hn1p : 0 < n1p)
    (hn1m : 0 < n1m) (hn2p : 0 < n2p) (hn2m : 0 < n2m)
    (eNms : Nms = (k1 * n1m + k2 * n2m) / (k1 + k2))
    (eNps : Nps = (k1 * n1p + k2 * n2p) / (k1 + k2))
    (eJglob : Jglob = k1 / 2 * (n1p - Nps) + k1 / 2 * (n1m - Nms)) :
    Jglob = k1 * k2 * (n1p - n2p + (n1m - n2m)) / (2 * (k1 + k2)) := by
  subst eJglob eNps eNms
  field_simp
  ring

/-- In terms of the bath occupations averaged over the two normal-mode frequencies, the stationary global current is Jglob = k1·k2·(nb1 − nb2)/(k1 + k2). -/
theorem global_current_from_mean_bath_occupations (k1 k2 n1p n1m n2p n2m Nms Nps Jglob nb1 nb2 : ℝ) (hk1 : 0 < k1) (hk2 : 0 < k2)
    (hn1p : 0 < n1p) (hn1m : 0 < n1m) (hn2p : 0 < n2p) (hn2m : 0 < n2m)
    (eNms : Nms = (k1 * n1m + k2 * n2m) / (k1 + k2))
    (eNps : Nps = (k1 * n1p + k2 * n2p) / (k1 + k2))
    (eJglob : Jglob = k1 / 2 * (n1p - Nps) + k1 / 2 * (n1m - Nms))
    (enb1 : nb1 = (n1p + n1m) / 2) (enb2 : nb2 = (n2p + n2m) / 2) :
    Jglob = k1 * k2 * (nb1 - nb2) / (k1 + k2) := by
  subst enb2 enb1 eJglob eNps eNms
  field_simp
  ring

end TwoCoupledBosonicModesBetweenThermal
